import Mathlib

/-!
# Chlorine and hydrogen coverage in SiGe growth from dichlorosilane and germane

A SiGe film grows from SiH₂Cl₂ and GeH₄. Each reacting molecule leaves its Si or Ge atom in the film and its H and Cl atoms on the surface, where they stay until they desorb. The number of surface sites is constant, and H₂ and HCl do not adsorb from the gas.

The film has germanium fraction x and grows by r atoms per site and unit time. thH and thCl are the fractions of sites holding H and Cl. All Cl leaves as HCl, at b · thH · thCl molecules per site and unit time; the remaining H leaves as H₂, at a · thH / 2 molecules. For the temperature dependence, a and b follow Arrhenius laws with a common constant prefactor; t is the absolute temperature, and p and q are the constant barriers of a and b, each divided by the Boltzmann constant.
-/

open Real

namespace ChlorineAndHydrogenCoverageInSige

/-- At the stated coverages, the chlorine supplied by dichlorosilane equals the chlorine that leaves as HCl. -/
theorem chlorine_balance_at_steady_coverages (a b r x thCl thH : ℝ) (ha : 0 < a) (hb : 0 < b) (hr : 0 < r) (hx : 0 < x)
    (ethCl : thCl = a / (2 * b) * (1 - x) / x) (ethH : thH = 4 * x * r / a) :
    2 * (1 - x) * r - b * thH * thCl = 0 := by
  subst ethH ethCl
  field_simp
  ring

/-- At the same coverages, the hydrogen supplied by dichlorosilane and germane equals the hydrogen that leaves as HCl and H₂. -/
theorem hydrogen_balance_at_steady_coverages (a b r x thCl thH : ℝ) (ha : 0 < a) (hb : 0 < b) (hr : 0 < r) (hx : 0 < x)
    (ethCl : thCl = a / (2 * b) * (1 - x) / x) (ethH : thH = 4 * x * r / a) :
    2 * (1 - x) * r + 4 * x * r - b * thH * thCl - a * thH = 0 := by
  subst ethH ethCl
  field_simp
  ring

/-- At the germanium fraction a / (a + 2b), the formula for the steady chlorine coverage gives 1. -/
theorem chlorine_coverage_eq_one_at_limiting_composition (a b : ℝ) (ha : 0 < a) (hb : 0 < b) :
    a / (2 * b) * (1 - a / (a + 2 * b)) / (a / (a + 2 * b)) = 1 := by
  field_simp
  ring

/-- At the growth rate a (1 − thCl) / (4x), the steady hydrogen and chlorine coverages add up to 1. -/
theorem total_coverage_eq_one_at_limiting_growth_rate (a b x thCl : ℝ) (ha : 0 < a) (hb : 0 < b) (hx : 0 < x)
    (ethCl : thCl = a / (2 * b) * (1 - x) / x) :
    4 * x * (a * (1 - thCl) / (4 * x)) / a + a / (2 * b) * (1 - x) / x = 1 := by
  subst ethCl
  field_simp
  ring

/-- The derivative of the rate constant ratio a / b with respect to temperature, divided by the ratio itself, is (p − q) / t². -/
theorem log_deriv_temperature_of_rate_constant_ratio (t p q : ℝ) (ht : 0 < t) (hp : 0 < p) (hq : 0 < q) :
    deriv (fun t ↦ exp ((-p) / t) / exp ((-q) / t)) t / (exp ((-p) / t) / exp ((-q) / t)) = (p - q) / t ^ 2 := by
  have hder : HasDerivAt (fun t ↦ exp ((-p) / t) / exp ((-q) / t)) _ t :=
    ((hasDerivAt_const _ (-p)).fun_div (hasDerivAt_id' _) (by positivity)).exp.fun_div ((hasDerivAt_const _ (-q)).fun_div (hasDerivAt_id' _) (by positivity)).exp (by positivity)
  rw [hder.deriv]
  field_simp
  ring

end ChlorineAndHydrogenCoverageInSige
